import Mathlib

/-!
# Spin flips of two exchange-coupled electrons in a raised-cosine controlled-Z pulse

Two electron spins with Zeeman energy difference D are coupled by an isotropic exchange pulse J(t) = (h/T)sin²(πt/T) of duration T, without noise or relaxation. With s = t/T, x = DT/ħ and j = JT/ħ (written jj or Jx), the amplitudes c₁ of ↑↓ and c₂ of ↓↑, their common phase removed, obey

i dc₁/ds = (x/2)c₁ + (j/2)c₂,
i dc₂/ds = (j/2)c₁ − (x/2)c₂.

The variables ua and ub are positive real stand-ins for the complex c₁ and c₂. The real number n is x/(2π) = DT/h. To first order in J, the probability of the flip ↑↓ → ↓↑ is an envelope times sin²(πn). For long pulses this factor becomes sin²(Φ/2), where Φ ≈ x + 3π²/(4x) + 29π⁴/(64x³) is taken as given. Mf is this truncated Φ divided by 2π, and d is a shift of n inside the sine.
-/

open Real

namespace SpinFlipsOfTwoExchangeCoupled

/-- For s > 0, the derivative with respect to s of the short-pulse rotation angle θ(s) = πs − sin(2πs)/2 equals the dimensionless raised-cosine exchange jj = π(1 − cos 2πs). -/
theorem rotation_angle_derivative_eq_raised_cosine_exchange (s jj : ℝ) (hs : 0 < s) (ejj : jj = π * (1 - cos (2 * π * s))) :
    deriv (fun s ↦ π * s - sin (2 * π * s) / 2) s = jj := by
  subst ejj
  have hder : HasDerivAt (fun s ↦ π * s - sin (2 * π * s) / 2) _ s :=
    ((hasDerivAt_id' _).const_mul π).fun_sub (((hasDerivAt_id' _).const_mul (2 * π)).sin.div_const 2)
  rw [hder.deriv]
  ring

/-- The quotient-rule expression for i dw/ds, with w = ub/ua and the right-hand sides of the amplitude equations inserted, equals the Riccati form (Jx/2)(1 − w²) − xw. This is an algebraic identity for positive real x, Jx, ua and ub. -/
theorem amplitude_ratio_quotient_rule_eq_riccati_form (x Jx ua ub : ℝ) (hx : 0 < x) (hJx : 0 < Jx) (hua : 0 < ua) (hub : 0 < ub) :
    ((Jx / 2 * ua - x / 2 * ub) * ua - ub * (x / 2 * ua + Jx / 2 * ub)) / ua ^ 2 = Jx / 2 * (1 - (ub / ua) ^ 2) - x * ub / ua := by
  field_simp
  ring

/-- At x = 2πn with n > 0, the truncated long-pulse phase x + 3π²/(4x) + 29π⁴/(64x³), divided by 2π, equals Mf = n + 3/(16n) + 29/(2¹⁰n³). -/
theorem truncated_long_pulse_phase_in_cycles (n Mf : ℝ) (hn : 0 < n) (eMf : Mf = n + 3 / (16 * n) + 29 / (2 ^ 10 * n ^ 3)) :
    (2 * π * n + 3 * π ^ 2 / (4 * (2 * π * n)) + 29 * π ^ 4 / (64 * (2 * π * n) ^ 3)) / (2 * π) = Mf := by
  subst eMf
  field_simp
  ring

/-- For n > 0 with sin(πn) ≠ 0, the derivative of the oscillating factor sin²(π(n + d)) with respect to d at d = 0, multiplied by the shift 3/(16n) and divided by sin²(πn), equals (3π/(8n)) cot(πn). -/
theorem relative_change_of_flip_oscillation_linear_in_phase_shift (n : ℝ) (hn : 0 < n) (hne : (sin (π * n)) ^ 2 ≠ 0) (hne1 : sin (π * n) ≠ 0) :
    deriv (fun d ↦ (sin (π * (n + d))) ^ 2) 0 * 3 / (16 * n) / (sin (π * n)) ^ 2 = 3 * π / (8 * n) * cos (π * n) / sin (π * n) := by
  have hder : HasDerivAt (fun d ↦ (sin (π * (n + d))) ^ 2) _ 0 :=
    (((hasDerivAt_id' _).const_add n).const_mul π).sin.fun_pow 2
  rw [hder.deriv]
  field_simp
  ring

end SpinFlipsOfTwoExchangeCoupled
